import Mathlib

/-!
# Recombination of O atoms on a model wall with sticking, pickup and desorption

O atoms, produced uniformly at rate Gx per volume in a long tube of radius Rx, are lost only by wall recombination. The gas is well mixed and steady; Fx is the incident atom flux. The wall has N identical single-atom sites per area, without surface diffusion. An incident atom sticks on an empty site with probability sx, picks up a filled site's atom to form O₂ with probability px, or is reflected. Adsorbed atoms desorb with rate constant k_d; Kx = N·k_d and dx = Kx/Fx. The steady coverage is θ = sx/(sx+px+dx). The loss probability γ is the net number of atoms removed from the gas per incident atom, so Gx = 2γ·Fx/Rx. Neglecting desorption gives loss probability γ₀ and flux Γ₀ = Gx·Rx/(2γ₀). The crossover flux is Γc = Kx/(sx+px), and xx = Γc/Γ₀.
-/

open Real

namespace RecombinationOfOAtomsOnA

/-- At the coverage θ₀ = sx/(sx+px) of a wall without desorption, sticking and pickup together remove γ₀ = 2·sx·px/(sx+px) atoms from the gas per incident atom. -/
theorem loss_probability_without_desorption (sx px : ℝ) (hsx : 0 < sx) (hpx : 0 < px) :
    sx * (1 - sx / (sx + px)) + px * (sx / (sx + px)) = 2 * sx * px / (sx + px) := by
  field_simp
  ring

/-- At the steady coverage θ, sticking plus pickup minus desorption gives a net loss of γ = 2·sx·px/(sx+px+dx) atoms per incident atom. -/
theorem net_loss_probability_with_desorption (sx px dx : ℝ) (hsx : 0 < sx) (hpx : 0 < px) (hdx : 0 < dx) :
    sx * (1 - sx / (sx + px + dx)) + px * (sx / (sx + px + dx)) - dx * (sx / (sx + px + dx)) = 2 * sx * px / (sx + px + dx) := by
  field_simp
  ring

/-- The loss probability with desorption can be written as γ = γ₀/(1 + Γc/Fx). -/
theorem loss_probability_in_terms_of_crossover_flux (sx px Kx Fx : ℝ) (hsx : 0 < sx) (hpx : 0 < px) (hKx : 0 < Kx) (hFx : 0 < Fx) :
    2 * sx * px / (sx + px + Kx / Fx) = 2 * sx * px / (sx + px) / (1 + Kx / ((sx + px) * Fx)) := by
  field_simp

/-- Twice the product of the probability sx·(1−θ) that an incident atom sticks and the probability px/(px+dx) that an adsorbed atom is picked up before it desorbs equals the loss probability 2·sx·px/(sx+px+dx). -/
theorem loss_probability_eq_twice_sticking_times_pickup (sx px dx : ℝ) (hsx : 0 < sx) (hpx : 0 < px) (hdx : 0 < dx) :
    2 * sx * (1 - sx / (sx + px + dx)) * px / (px + dx) = 2 * sx * px / (sx + px + dx) := by
  field_simp
  ring

/-- At the crossover flux, where dx = sx+px, the fraction px/(px+dx) of adsorbed atoms that end in a molecule equals px/(sx+2·px). -/
theorem fraction_picked_up_at_crossover_flux (sx px : ℝ) (hsx : 0 < sx) (hpx : 0 < px) :
    px / (px + (sx + px)) = px / (sx + 2 * px) := by
  ring

/-- The value ρ = (1 + √(1+4·xx))/2 satisfies ρ² − ρ = xx, which is the gas balance written for the ratio ρ = Fx/Γ₀ of the atom densities with and without desorption. -/
theorem density_ratio_solves_gas_balance_quadratic (xx : ℝ) (hxx : 0 < xx) :
    ((1 + √(1 + 4 * xx)) / 2) ^ 2 - (1 + √(1 + 4 * xx)) / 2 = xx := by
  grind

/-- The product Γ₀·Γc of the flux found by neglecting desorption and the crossover flux equals Gx·Rx·Kx/(4·sx·px). -/
theorem desorption_free_flux_times_crossover_flux (sx px Kx Gx Rx : ℝ) (hsx : 0 < sx) (hpx : 0 < px) (hKx : 0 < Kx) (hGx : 0 < Gx)
    (hRx : 0 < Rx) :
    Gx * Rx / (2 * (2 * sx * px / (sx + px))) * (Kx / (sx + px)) = Gx * Rx * Kx / (4 * sx * px) := by
  field_simp
  ring

end RecombinationOfOAtomsOnA
